import Mathlib

/-!
# Error propagation for the toggle activity and Gray-to-binary energy ratio of an 8-bit counter

A counter drives eight lines of equal capacitance. Each mode has a switched capacitance per count, K, with dynamic energy per cycle proportional to K. In binary modes, K is the clock capacitance plus half the line capacitance times the activity (mean toggles per count).

The symbols y1 and y8 are K with one and eight bits counting in binary. In the first theorem, y2 is K with two bits counting in binary. The one-bit and two-bit activities, 1 and 3/2, give the eight-bit activity estimate 1 + x/2, where x = (y8 − y1)/(y2 − y1). In the second theorem, y2 is instead K for eight-bit Gray code, so y2/y8 is the Gray-to-binary dynamic energy ratio.

The measured K have independent random errors of equal variance. To first order, a derived quantity's variance is that variance times the sum of its squared partial derivatives.
-/

open Real

namespace ErrorPropagationForTheToggleActivity

/-- For positive switched capacitances with y2 ≠ y1, the squared partial derivatives of the activity estimate 1 + x/2 with respect to y1, y2 and y8 sum to (1 + x² + (x − 1)²)/(4(y2 − y1)²), where x = (y8 − y1)/(y2 − y1). -/
theorem activity_estimate_sum_sq_partial_derivatives (y1 y2 y8 : ℝ) (hy1 : 0 < y1) (hy2 : 0 < y2) (hy8 : 0 < y8) (hne : 2 * (y2 - y1) ≠ 0)
    (hne1 : 4 * (y2 - y1) ^ 2 ≠ 0) (hne2 : y2 - y1 ≠ 0) :
    (deriv (fun y1 ↦ 1 + (y8 - y1) / (2 * (y2 - y1))) y1) ^ 2 + (deriv (fun y2 ↦ 1 + (y8 - y1) / (2 * (y2 - y1))) y2) ^ 2 + (deriv (fun y8 ↦ 1 + (y8 - y1) / (2 * (y2 - y1))) y8) ^ 2 = (1 + ((y8 - y1) / (y2 - y1)) ^ 2 + ((y8 - y1) / (y2 - y1) - 1) ^ 2) / (4 * (y2 - y1) ^ 2) := by
  have hder1 : HasDerivAt (fun y1 ↦ 1 + (y8 - y1) / (2 * (y2 - y1))) _ y1 :=
    (((hasDerivAt_id' _).const_sub y8).fun_div (((hasDerivAt_id' _).const_sub y2).const_mul 2) hne).const_add 1
  have hder2 : HasDerivAt (fun y2 ↦ 1 + (y8 - y1) / (2 * (y2 - y1))) _ y2 :=
    ((hasDerivAt_const _ (y8 - y1)).fun_div (((hasDerivAt_id' _).sub_const y1).const_mul 2) hne).const_add 1
  have hder3 : HasDerivAt (fun y8 ↦ 1 + (y8 - y1) / (2 * (y2 - y1))) _ y8 :=
    (((hasDerivAt_id' _).sub_const y1).div_const (2 * (y2 - y1))).const_add 1
  rw [hder1.deriv, hder2.deriv, hder3.deriv]
  field_simp
  ring

/-- For positive switched capacitances y2 (Gray code) and y8 (eight-bit binary), the squared partial derivatives of the dynamic energy ratio y2/y8 with respect to y2 and y8 sum to (1 + (y2/y8)²)/y8². -/
theorem gray_to_binary_energy_ratio_sum_sq_partial_derivatives (y2 y8 : ℝ) (hy2 : 0 < y2) (hy8 : 0 < y8) :
    (deriv (fun y2 ↦ y2 / y8) y2) ^ 2 + (deriv (fun y8 ↦ y2 / y8) y8) ^ 2 = (1 + (y2 / y8) ^ 2) / y8 ^ 2 := by
  have hder1 : HasDerivAt (fun y2 ↦ y2 / y8) _ y2 :=
    (hasDerivAt_id' _).div_const y8
  have hder2 : HasDerivAt (fun y8 ↦ y2 / y8) _ y8 :=
    (hasDerivAt_const _ y2).fun_div (hasDerivAt_id' _) (by positivity)
  rw [hder1.deriv, hder2.deriv]
  ring

end ErrorPropagationForTheToggleActivity
